import Mathlib

/-!
# Sharing a small deflection among three collisions in grazing ion reflection

An ion of mass M₁ reflects at a grazing angle from a wall, for example Cl⁺ from SiO₂. It is turned by several gentle elastic collisions, each with a fresh, free atom of mass M₂ at rest. All deflections lie in one plane, so their angles add up to the total deflection. To leading order in the angles, the fraction of its energy that the ion loses is M₁/M₂ times the sum of the squared deflections. The theorems concern this sum of squares for three collisions. In the first, a, b and d are the positive deflection angles of the three collisions, so a + b + d is the total deflection and (a + b + d)/3 is the mean. In the second, t is the positive total deflection; three equal deflections t/3 give the sum of squares t²/3.
-/

open Real

namespace SharingASmallDeflectionAmongThree

/-- The sum of the squares of three positive deflections a, b and d equals its value for equal sharing, (a + b + d)²/3, plus the squared deviations of the three deflections from their mean. -/
theorem sum_sq_deflections_eq_equal_share_add_sq_deviations (a b d : ℝ) (ha : 0 < a) (hb : 0 < b) (hd : 0 < d) :
    a ^ 2 + b ^ 2 + d ^ 2 = (a + b + d) ^ 2 / 3 + (a - (a + b + d) / 3) ^ 2 + (b - (a + b + d) / 3) ^ 2 + (d - (a + b + d) / 3) ^ 2 := by
  ring

/-- For deflections t/2, t/4 and t/4, the sum of squares is 9/8 of the value t²/3 for three equal deflections with the same total t. -/
theorem half_quarter_quarter_sum_sq_is_nine_eighths_of_equal_share (t : ℝ) (ht : 0 < t) :
    ((t / 2) ^ 2 + 2 * (t / 4) ^ 2) / (t ^ 2 / 3) = 9 / 8 := by
  field_simp
  ring

end SharingASmallDeflectionAmongThree
